import Mathlib

/-!
# Steady flux of a dissolving metal layer under diffusion and current-driven drift

A metal layer dissolves into solder. The solute concentration is fixed at w at the layer face and at b at a sink a distance H away. With uniform diffusivity D and drift velocity v (positive toward the sink), the steady flux toward the sink is taken as J = v(w − b·exp(−P))/(1 − exp(−P)), where P = vH/D.

Theorem one concerns a hopping model: three planes with spacing g = H/2, the outer two held at w and b, with hop rates p toward the sink and q toward the layer. Its steady flux is g(p²w − q²b)/(p + q); one defines v = g(p − q) and P = 2 ln(p/q), so exp(−P) = (q/p)².

In theorem two, u is the drift speed's magnitude and y = uH/D. Forward current gives v = u, P = y; reversed current gives v = −u, P = −y.
-/

open Real

namespace SteadyFluxOfADissolvingMetal

/-- For positive hop rates, spacing and concentrations, with (q/p)² ≠ 1, the flux of the three-plane hopping model equals the drift-diffusion flux expression with g(p − q) as the drift velocity and (q/p)² in place of exp(−P). -/
theorem hopping_flux_has_drift_diffusion_form (p q g w b : ℝ) (hp : 0 < p) (hq : 0 < q) (hg : 0 < g) (hw : 0 < w) (hb : 0 < b)
    (hne : 1 - (q / p) ^ 2 ≠ 0) :
    g * (p ^ 2 * w - q ^ 2 * b) / (p + q) = g * (p - q) * (w - b * (q / p) ^ 2) / (1 - (q / p) ^ 2) := by
  grind

/-- For currents of equal magnitude, the steady flux expression for forward current minus that for reversed current equals u(w + b), the drift speed times the sum of the concentrations at the face and at the sink. -/
theorem forward_flux_minus_reversed_flux (u w b y : ℝ) (hu : 0 < u) (hw : 0 < w) (hb : 0 < b) (hy : 0 < y)
    (hne : 1 - exp (-y) ≠ 0) (hne1 : exp y - 1 ≠ 0) :
    u * (w - b * exp (-y)) / (1 - exp (-y)) - u * (w - b * exp y) / (exp y - 1) = u * (w + b) := by
  simp only [Real.exp_add, Real.exp_sub, Real.exp_neg]
  field_simp
  ring

end SteadyFluxOfADissolvingMetal
